import Mathlib

/-!
# MESFET with field-dependent mobility: channel field, depletion depth and saturation point

In the n-type channel of a metal-gate field-effect transistor, electrons drift at the speed v = μE/(1 + μE/v_s), where E is the field along the channel, μ the low-field mobility and v_s the limiting speed. The channel has thickness a, width Z and uniform donor density N; the depletion and gradual-channel approximations hold. The symbol u is the local depletion depth divided by a, j is the drain current divided by qN·v_s·a·Z (q is the elementary charge), and ef is μE/v_s. At the onset of current saturation, w and y are the values of u at the source and drain ends of the gate. The symbol rr is the derivative dy/dw at fixed κ = μV_P/(v_s·L), where L is the gate length, V_P = qNa²/(2ε) and ε is the permittivity.
-/

open Real

namespace MesfetWithFieldDependentMobilityChannel

/-- The reduced field ef = j/(1 − u − j) satisfies the local current equation j = (1 − u)·ef/(1 + ef) for the open part of the channel. -/
theorem channel_field_satisfies_current_equation (u j ef : ℝ) (hu : 0 < u) (hj : 0 < j) (hne : 1 - u - j ≠ 0) (hne1 : 1 + ef ≠ 0)
    (eef : ef = j / (1 - u - j)) :
    (1 - u) * ef / (1 + ef) = j := by
  subst eef
  grind

/-- The mean depletion depth under the gate at saturation, in units of the channel thickness, is (y² + 2yw + 3w²)/(2(y + 2w)). Its derivative with respect to the source-end value w at fixed drain-end value y is 3w(y + w)/(y + 2w)². -/
theorem deriv_mean_depletion_depth_wrt_source_depth (w y : ℝ) (hw : 0 < w) (hy : 0 < y) :
    deriv (fun w ↦ (y ^ 2 + 2 * y * w + 3 * w ^ 2) / (2 * (y + 2 * w))) w = 3 * w * (y + w) / (y + 2 * w) ^ 2 := by
  have hder : HasDerivAt (fun w ↦ (y ^ 2 + 2 * y * w + 3 * w ^ 2) / (2 * (y + 2 * w))) _ w :=
    ((((hasDerivAt_id' _).const_mul (2 * y)).const_add (y ^ 2)).fun_add (((hasDerivAt_id' _).fun_pow 2).const_mul 3)).fun_div ((((hasDerivAt_id' _).const_mul 2).const_add y).const_mul 2) (by positivity)
  rw [hder.deriv]
  field_simp
  ring

/-- With κ = 3(1 − y)/((y − w)²(y + 2w)) from the saturation condition, the slope dy/dw = 2κw(y − w)/(1 + κ(y² − w²)) becomes 6w(1 − y)/((y − w)(y + 2w) + 3(1 − y)(y + w)). -/
theorem saturation_depth_slope_without_kappa (w y rr : ℝ) (hw : 0 < w) (hy : 0 < y)
    (hne : (y - w) * (y + 2 * w) + 3 * (1 - y) * (y + w) ≠ 0)
    (hne1 : 1 + 3 * (1 - y) / ((y - w) ^ 2 * (y + 2 * w)) * (y ^ 2 - w ^ 2) ≠ 0)
    (hne2 : (y - w) ^ 2 * (y + 2 * w) ≠ 0)
    (err : rr = 6 * w * (1 - y) / ((y - w) * (y + 2 * w) + 3 * (1 - y) * (y + w))) :
    2 * (3 * (1 - y) / ((y - w) ^ 2 * (y + 2 * w))) * w * (y - w) / (1 + 3 * (1 - y) / ((y - w) ^ 2 * (y + 2 * w)) * (y ^ 2 - w ^ 2)) = rr := by
  subst err
  grind

end MesfetWithFieldDependentMobilityChannel
